import Mathlib

/-!
# Two algebraic steps towards the inscribed sphere of the quantum state body

A Hermitian operator of unit trace in dimension n ≥ 2 is written ρ = 1/n + r·λ/2, with Bloch vector r and traceless Hermitian λₐ obeying Tr λₐλ_b = 2δₐ_b. Then Tr ρ² = 1/n + |r|²/2, and ρ is a state when no eigenvalue is negative. A direction in Bloch space corresponds to an operator N with Tr N = 0 and Tr N² = 2. Bounding the magnitude of its lowest eigenvalue gives the squared radius 2/(n(n−1)) of the largest ball of states about the origin, whose surface is the inscribed sphere.

In the first theorem the dimension is 4: x1, x2, x3 are the three upper eigenvalues of N, and msum is their sum, so the lowest eigenvalue is −msum. In the second, n is the dimension, treated as a real number.
-/

open Real

namespace TwoAlgebraicStepsTowardsTheInscribed

/-- In dimension 4, the squared deviations of the three upper eigenvalues from their mean msum/3 add up to the sum of the squares of all four eigenvalues, msum² + x1² + x2² + x3², minus (4/3)·msum². -/
theorem upper_eigenvalue_squared_deviations_dim_four (x1 x2 x3 msum : ℝ) (emsum : msum = x1 + x2 + x3) :
    (x1 - msum / 3) ^ 2 + (x2 - msum / 3) ^ 2 + (x3 - msum / 3) ^ 2 = msum ^ 2 + x1 ^ 2 + x2 ^ 2 + x3 ^ 2 - 4 * msum ^ 2 / 3 := by
  subst emsum
  ring

/-- For n > 0 and n ≠ 1, the purity expression 1/n + |r|²/2, evaluated at the squared inscribed radius |r|² = 2/(n(n−1)), equals 1/(n−1). -/
theorem purity_on_inscribed_sphere (n : ℝ) (hn : 0 < n) (hne : n * (n - 1) ≠ 0) (hne1 : n - 1 ≠ 0) :
    1 / n + 2 / (n * (n - 1)) / 2 = 1 / (n - 1) := by
  field_simp
  ring

end TwoAlgebraicStepsTowardsTheInscribed
